import Mathlib

/-!
# Viscoelastic Fermi gas: loss modulus, plasmon cubic and shear term

A degenerate electron gas (Fermi velocity v_F, plasma frequency ω_p) obeys the linearised Boltzmann equation with number- and momentum-conserving collisions, at wave number q and angular frequency w. Keeping angular modes l=0,1,2 gives a Maxwell medium with relaxation time ts, rate g=1/ts and loss modulus μ₀·w·ts/(1+(w·ts)²), μ₀ being the high-frequency shear modulus.

Free oscillations of complex frequency iz satisfy z³+g·z²+(A²+B²)·z+g·A²=0, where A²=ω_p²+q²v_F²/3 and B²=4q²v_F²/15, so B²/A² ≤ 4/5. In the variable y=z+g/3, the cubic has linear coefficient cc1 and constant term cc0; its discriminant is taken as D=cc0²/4+cc1³/27.

Keeping all modes, with equal rates for l≥2, multiplies the complex shear modulus by R=5s·Q₂/(2Q₁). Here k=q·v_F, s stands for (w+i/ts)/k, and t for the Legendre function of the second kind Q₀(s), with Q₁=s·t−1 and Q₂=(3s·Q₁−t)/2. All variables in the theorems are real.
-/

open Real

namespace ViscoelasticFermiGasLossModulusPlasmon

/-- The loss modulus in units of μ₀, w·ts/(1+(w·ts)²), has zero derivative with respect to the frequency w at w = 1/ts. -/
theorem loss_modulus_stationary_at_crossover (ts : ℝ) (hts : 0 < ts) :
    deriv (fun w ↦ w * ts / (1 + (w * ts) ^ 2)) (1 / ts) = 0 := by
  have hder : HasDerivAt (fun w ↦ w * ts / (1 + (w * ts) ^ 2)) _ (1 / ts) :=
    ((hasDerivAt_id' _).mul_const ts).fun_div ((((hasDerivAt_id' _).mul_const ts).fun_pow 2).const_add 1) (by positivity)
  rw [hder.deriv]
  field_simp
  ring

/-- The substitution z = y − g/3 turns the characteristic cubic of the three-mode model into y³ + cc1·y + cc0, with cc1 = A² + B² − g²/3 and cc0 = 2g³/27 − g(A²+B²)/3 + g·A². -/
theorem shift_reduces_characteristic_cubic (y g A B cc0 cc1 : ℝ) (hg : 0 < g) (hA : 0 < A) (hB : 0 < B)
    (ecc0 : cc0 = 2 * g ^ 3 / 27 - g * (A ^ 2 + B ^ 2) / 3 + g * A ^ 2)
    (ecc1 : cc1 = A ^ 2 + B ^ 2 - g ^ 2 / 3) :
    (y - g / 3) ^ 3 + g * (y - g / 3) ^ 2 + (A ^ 2 + B ^ 2) * (y - g / 3) + g * A ^ 2 = y ^ 3 + cc1 * y + cc0 := by
  subst ecc1 ecc0
  ring

/-- The discriminant of the reduced cubic satisfies 108·D = 4A²g⁴ + (8A⁴ − 20A²B² − B⁴)g² + 4(A²+B²)³. -/
theorem discriminant_expanded_in_relaxation_rate (g A B cc0 cc1 : ℝ) (hg : 0 < g) (hA : 0 < A) (hB : 0 < B)
    (ecc0 : cc0 = 2 * g ^ 3 / 27 - g * (A ^ 2 + B ^ 2) / 3 + g * A ^ 2)
    (ecc1 : cc1 = A ^ 2 + B ^ 2 - g ^ 2 / 3) :
    108 * (cc0 ^ 2 / 4 + cc1 ^ 3 / 27) = 4 * A ^ 2 * g ^ 4 + (8 * A ^ 4 - 20 * A ^ 2 * B ^ 2 - B ^ 4) * g ^ 2 + 4 * (A ^ 2 + B ^ 2) ^ 3 := by
  subst ecc1 ecc0
  ring

/-- Adding 8A²(A²+B²) to 8A⁴ − 20A²B² − B⁴, the coefficient of g² in 108·D, gives 16A⁴ − 12A²B² − B⁴. -/
theorem discriminant_bound_coefficient_simplified (A B : ℝ) (hA : 0 < A) (hB : 0 < B) :
    8 * A ^ 2 * (A ^ 2 + B ^ 2) + 8 * A ^ 4 - 20 * A ^ 2 * B ^ 2 - B ^ 4 = 16 * A ^ 4 - 12 * A ^ 2 * B ^ 2 - B ^ 4 := by
  ring

/-- At B = √(4/5)·A, where B²/A² = 4/5, the expression 16A⁴ − 12A²B² − B⁴ equals (144/25)·A⁴. -/
theorem discriminant_bound_coefficient_at_largest_coupling_ratio (A : ℝ) (hA : 0 < A) :
    16 * A ^ 4 - 12 * A ^ 2 * (√(4 / 5) * A) ^ 2 - (√(4 / 5) * A) ^ 4 = 144 / 25 * A ^ 4 := by
  grind

/-- For positive real w, k, s and t with s·t ≠ 1, the expression (4k²/15)·(w/(k·s))·R for the shear term of the all-mode dispersion relation equals (k·w/3)·(3s − 1/(s − 1/t)). -/
theorem all_mode_shear_term_as_continued_fraction (w k t s : ℝ) (hw : 0 < w) (hk : 0 < k) (ht : 0 < t) (hs : 0 < s)
    (hne : 2 * (s * t - 1) ≠ 0) (hne1 : s - 1 / t ≠ 0) :
    k ^ 2 * 4 / 15 * w / (k * s) * 5 * s * ((3 * s * (s * t - 1) - t) / 2) / (2 * (s * t - 1)) = k * w / 3 * (3 * s - 1 / (s - 1 / t)) := by
  grind

end ViscoelasticFermiGasLossModulusPlasmon
